import Mathlib

/-!
# Pressure profile between regularly spaced pumps

A long round pipe releases hydrogen uniformly and steadily along its length, and equal pumps sit along it at equal distances. The flow is free-molecular and the temperature uniform. Amounts of gas are counted as pressure times volume.

The spacing of the pumps is l, the speed of each pump s, and the gas load per length of pipe w. The conductance of a piece of pipe multiplied by the length of that piece is g, so the throughput is −g·dp/dx. At distance x from one pump toward the next, the pressure is p(x) = w·l/s + w·x·(l − x)/(2·g), also written prof.

In the description by finite pieces, the pipe is divided into equal pieces of length d, each with conductance g/d, and the gas load w·d enters at each joint.
-/

open Real

namespace PressureProfileBetweenRegularlySpacedPumps

/-- The pressure gradient is zero midway between two pumps. -/
theorem pressure_gradient_zero_at_midpoint (l s g w : ℝ) (hl : 0 < l) (hs : 0 < s) (hg : 0 < g) (hw : 0 < w) :
    deriv (fun x ↦ w * l / s + w * x * (l - x) / (2 * g)) (l / 2) = 0 := by
  have hder : HasDerivAt (fun x ↦ w * l / s + w * x * (l - x) / (2 * g)) _ (l / 2) :=
    ((((hasDerivAt_id' _).const_mul w).fun_mul ((hasDerivAt_id' _).const_sub l)).div_const (2 * g)).const_add (w * l / s)
  rw [hder.deriv]
  ring

/-- At a pump, 2·g times the pressure gradient at x = 0, which is the gas arriving from both sides, equals the pump speed times the pressure there. -/
theorem inflow_from_both_sides_eq_pump_removal (l s g w : ℝ) (hl : 0 < l) (hs : 0 < s) (hg : 0 < g) (hw : 0 < w) :
    2 * g * deriv (fun x ↦ w * l / s + w * x * (l - x) / (2 * g)) 0 = s * (w * l / s + w * 0 * (l - 0) / (2 * g)) := by
  have hder : HasDerivAt (fun x ↦ w * l / s + w * x * (l - x) / (2 * g)) _ 0 :=
    ((((hasDerivAt_id' _).const_mul w).fun_mul ((hasDerivAt_id' _).const_sub l)).div_const (2 * g)).const_add (w * l / s)
  rw [hder.deriv]
  field_simp
  ring

/-- The pressure midway between two pumps is w·l·(1/s + l/(8·g)). -/
theorem midpoint_pressure_eq (l s g w : ℝ) (hl : 0 < l) (hs : 0 < s) (hg : 0 < g) (hw : 0 < w) :
    w * l / s + w * (l / 2) * (l - l / 2) / (2 * g) = w * l * (1 / s + l / (8 * g)) := by
  ring

/-- With the pressures of the profile p, the net flow from a joint without a pump into its two neighbouring pieces equals the gas load w·d entering at that joint. -/
theorem gas_balance_at_joint_without_pump (x l s g w d prof : ℝ) (hx : 0 < x) (hl : 0 < l) (hs : 0 < s) (hg : 0 < g) (hw : 0 < w)
    (hd : 0 < d) (eprof : prof = w * l / s + w * x * (l - x) / (2 * g)) :
    g / d * (2 * prof - (w * l / s + w * (x - d) * (l - (x - d)) / (2 * g)) - (w * l / s + w * (x + d) * (l - (x + d)) / (2 * g))) = w * d := by
  subst eprof
  field_simp
  ring

/-- The pressure rise from a pump to the midpoint equals the gas load of half a spacing, w·l/2, divided by four times the conductance g/l of a full spacing. -/
theorem pressure_rise_eq_half_load_div_conductance (l s g w : ℝ) (hl : 0 < l) (hs : 0 < s) (hg : 0 < g) (hw : 0 < w) :
    w * l / 2 / (4 * g / l) = w * l / s + w * (l / 2) * (l - l / 2) / (2 * g) - (w * l / s + w * 0 * (l - 0) / (2 * g)) := by
  field_simp
  ring

/-- With the pressures of the profile p, the gas removed by the pump at a joint plus the net flow from that joint into its two neighbouring pieces equals the gas load w·d entering there. -/
theorem gas_balance_at_pump_joint (l s g w d : ℝ) (hl : 0 < l) (hs : 0 < s) (hg : 0 < g) (hw : 0 < w) (hd : 0 < d) :
    s * (w * l / s + w * 0 * (l - 0) / (2 * g)) + 2 * (g / d) * (w * l / s + w * 0 * (l - 0) / (2 * g) - (w * l / s + w * d * (l - d) / (2 * g))) = w * d := by
  field_simp
  ring

end PressureProfileBetweenRegularlySpacedPumps
